import Mathlib

/-!
# Peak emission exponent of a Schottky barrier at the crossover from thermionic-field to field emission

Electrons tunnel from a metal through a triangular Schottky barrier in a uniform field, without image-force lowering. The transmission is the WKB exponential, and the supply above the Fermi level is approximated by a Boltzmann factor.

Here ph is the barrier height above the Fermi level (an energy), th the thermal energy kT, ms the tunnelling mass, q the elementary charge and hb the reduced Planck constant ħ, all positive; f is the field magnitude.

In this model, the product of supply and transmission peaks at an energy that drops with increasing field and reaches the Fermi level at F2s = 2·√(2·ms·ph)·th/(q·hb), the crossover from thermionic-field to field emission. Up to this field, the exponent of the product at its peak is Φ(f) = −ph/th + (q·hb·f)²/(24·ms·th³), called the thermionic-field exponent. The theorems take the expressions for F2s and Φ as given.
-/

open Real

namespace PeakEmissionExponentOfASchottky

/-- At the crossover field F2s, the thermionic-field exponent equals −2·ph/(3·th). -/
theorem thermionic_field_exponent_at_crossover (ms th ph q hb F2s : ℝ) (hms : 0 < ms) (hth : 0 < th) (hph : 0 < ph) (hq : 0 < q)
    (hhb : 0 < hb) (eF2s : F2s = 2 * √(2 * ms * ph) * th / (q * hb)) :
    (-ph) / th + (q * hb * F2s) ^ 2 / (24 * ms * th ^ 3) = (-2) * ph / (3 * th) := by
  subst eF2s
  field_simp
  rw [Real.sq_sqrt (by positivity)]
  ring

/-- At the crossover field F2s, the derivative of the thermionic-field exponent with respect to the field f equals 2·ph/(3·th·F2s). -/
theorem thermionic_field_exponent_slope_at_crossover (ms th ph q hb F2s : ℝ) (hms : 0 < ms) (hth : 0 < th) (hph : 0 < ph) (hq : 0 < q)
    (hhb : 0 < hb) (eF2s : F2s = 2 * √(2 * ms * ph) * th / (q * hb)) :
    deriv (fun f ↦ (-ph) / th + (q * hb * f) ^ 2 / (24 * ms * th ^ 3)) F2s = 2 * ph / (3 * th * F2s) := by
  subst eF2s
  have hder : HasDerivAt (fun f ↦ (-ph) / th + (q * hb * f) ^ 2 / (24 * ms * th ^ 3)) _ (2 * √(2 * ms * ph) * th / (q * hb)) :=
    ((((hasDerivAt_id' _).const_mul (q * hb)).fun_pow 2).div_const (24 * ms * th ^ 3)).const_add ((-ph) / th)
  rw [hder.deriv]
  grind

end PeakEmissionExponentOfASchottky
